import Mathlib

/-!
# Flow distribution in a perforated gas injector

An isothermal ideal gas flows steadily and laminarly along a tube of length L, closed at the far end, and escapes through evenly spaced holes, treated as a continuous leak. Without slip, ψ = p²−p₀² (inside pressure p, outside pressure p₀) drives the axial molar flow Q = −(dψ/dx)/R_t and the outflow per length q = ψ/(L·R_p). Here x is the distance from the inlet divided by L, R_t the tube resistance, R_p the holes' parallel resistance, k = √(R_t/R_p), and Q₀ the feed.

With wall slip, lam is the slip length, inversely proportional to pressure and equal to λ₀ at p₀; ar is the tube's inner radius, y the distance from the axis, vis the viscosity, and G the pressure drop per unit length. Further, pp is p, po is p₀, ca = 4λ₀p₀/ar and cb = 4λ₀p₀/b, with hole radius b.
-/

open Real

namespace FlowDistributionInAPerforatedGas

/-- Minus the x-derivative of the relative axial flow Q/Q₀ = sinh(k(1 − x))/sinh k equals the outflow relative to its mean, qL/Q₀ = k·cosh(k(1 − x))/sinh k. -/
theorem axial_flow_loss_equals_outflow (x k : ℝ) (hx : 0 < x) (hk : 0 < k) :
    -deriv (fun x ↦ sinh (k * (1 - x)) / sinh k) x = k * cosh (k * (1 - x)) / sinh k := by
  have hder : HasDerivAt (fun x ↦ sinh (k * (1 - x)) / sinh k) _ x :=
    (((hasDerivAt_id' _).const_sub 1).const_mul k).sinh.div_const (sinh k)
  rw [hder.deriv]
  ring

/-- Minus the x-derivative of the scaled potential ψ/(Q₀R_p) = k·cosh(k(1 − x))/sinh k, divided by k², equals the relative axial flow Q/Q₀ = sinh(k(1 − x))/sinh k. -/
theorem potential_gradient_gives_axial_flow (x k : ℝ) (hx : 0 < x) (hk : 0 < k) :
    (-deriv (fun x ↦ k * cosh (k * (1 - x)) / sinh k) x) / k ^ 2 = sinh (k * (1 - x)) / sinh k := by
  have hder : HasDerivAt (fun x ↦ k * cosh (k * (1 - x)) / sinh k) _ x :=
    ((((hasDerivAt_id' _).const_sub 1).const_mul k).cosh.const_mul k).div_const (sinh k)
  rw [hder.deriv]
  field_simp

/-- The velocity profile u(y) = G·(ar² − y² + 2·ar·lam)/(4·vis) satisfies the slip condition u = −lam·du/dy at the wall y = ar. -/
theorem velocity_profile_meets_slip_condition (ar lam G vis : ℝ) (har : 0 < ar) (hlam : 0 < lam) (hG : 0 < G) (hvis : 0 < vis) :
    (-lam) * deriv (fun y ↦ G * (ar ^ 2 - y ^ 2 + 2 * ar * lam) / (4 * vis)) ar = G * (ar ^ 2 - ar ^ 2 + 2 * ar * lam) / (4 * vis) := by
  have hder : HasDerivAt (fun y ↦ G * (ar ^ 2 - y ^ 2 + 2 * ar * lam) / (4 * vis)) _ ar :=
    (((((hasDerivAt_id' _).fun_pow 2).const_sub (ar ^ 2)).add_const (2 * ar * lam)).const_mul G).div_const (4 * vis)
  rw [hder.deriv]
  ring

/-- With slip, the ratio of the potential driving the hole flow to that driving the tube flow is f = (pp + po + 2·cb)/(pp + po + 2·ca). Its derivative with respect to the inside pressure pp is −2(cb − ca)/(pp + po + 2·ca)². -/
theorem pressure_derivative_of_hole_to_tube_potential_ratio (pp po ca cb : ℝ) (hpp : 0 < pp) (hpo : 0 < po) (hca : 0 < ca) (hcb : 0 < cb) :
    deriv (fun pp ↦ (pp + po + 2 * cb) / (pp + po + 2 * ca)) pp = (-2) * (cb - ca) / (pp + po + 2 * ca) ^ 2 := by
  have hder : HasDerivAt (fun pp ↦ (pp + po + 2 * cb) / (pp + po + 2 * ca)) _ pp :=
    (((hasDerivAt_id' _).add_const po).add_const (2 * cb)).fun_div (((hasDerivAt_id' _).add_const po).add_const (2 * ca)) (by positivity)
  rw [hder.deriv]
  ring

end FlowDistributionInAPerforatedGas
